import Mathlib

/-!
# Surface energies of polar ZnO faces from wedges in a pair model

A zincblende ZnO wedge has a (001)-type base with n Zn rows and two (111)-type Zn facets. Pseudo-hydrogen P closes its broken Zn bonds. In the pair model, each Zn–O bond contributes −u, each nearest Zn–Zn or O–O pair −w, and each Zn–P bond −t. En is the wedge energy per period, bulk the crystal energy per ZnO unit. Chemical potentials are m (Zn), bulk − m (O) and mP (P).

An excess is an energy minus the chemical potentials of its atoms: Omn for the wedge per period, Omslab for a (001) slab with K+1 Zn and K O layers, Ompolar for a (111) slab with K layers of each, both per surface cell. s111 and s111B are the excesses per cell of the (111)-type Zn and O faces. The O face carries passivators with bond energy −t2 and chemical potential mP2.
-/

open Real

namespace SurfaceEnergiesOfPolarZnoFaces

/-- With 2 electrons from each Zn, 6 from each O and 3/2 from each P, the wedge has exactly two electrons for each of its Zn–O and Zn–P bonds. -/
theorem wedge_electrons_two_per_bond (n : ℝ) (hn : 0 < n) :
    2 * n * (n + 1) / 2 + 6 * n * (n - 1) / 2 + 3 / 2 * 4 * n = 2 * (4 * n * (n - 1) / 2 + 4 * n) := by
  ring

/-- In the pair model, the excess energy of the wedge is a term proportional to the number n of base rows plus the constant −5w. -/
theorem wedge_excess_linear_in_rows (n u w t m mP En bulk Omn : ℝ) (hn : 0 < n) (hu : 0 < u) (hw : 0 < w) (ht : 0 < t)
    (eEn : En = (-2) * n * (n - 1) * u - (6 * n ^ 2 - 10 * n + 5) * w - 4 * n * t)
    (ebulk : bulk = (-4) * u - 12 * w)
    (eOmn : Omn = En - m * n * (n + 1) / 2 - (bulk - m) * n * (n - 1) / 2 - 4 * n * mP) :
    Omn = n * (4 * w - 4 * t - m - 4 * mP) - 5 * w := by
  subst eOmn ebulk eEn
  ring

/-- Half the excess of the (001) slab, which is the share of one face per surface cell, equals w − 2t − m/2 − 2mP for every slab thickness K. -/
theorem zn_001_face_excess_from_slab (K u w t m mP bulk Omslab : ℝ) (hK : 0 < K) (hu : 0 < u) (hw : 0 < w) (ht : 0 < t)
    (ebulk : bulk = (-4) * u - 12 * w)
    (eOmslab : Omslab = (-4) * K * u - (12 * K - 2) * w - 4 * t - m * (K + 1) - (bulk - m) * K - 4 * mP) :
    Omslab / 2 = w - 2 * t - m / 2 - 2 * mP := by
  subst eOmslab ebulk
  ring

/-- The pair-model energies of the wedges with 9 and 6 base rows, combined with the (001) slab, give the excess 3w/2 − t − m/4 − mP per cell of the (111) Zn face. -/
theorem zn_111_face_excess_from_two_wedges (K u w t m mP bulk Omslab s111 : ℝ) (hK : 0 < K) (hu : 0 < u) (hw : 0 < w) (ht : 0 < t)
    (ebulk : bulk = (-4) * u - 12 * w)
    (eOmslab : Omslab = (-4) * K * u - (12 * K - 2) * w - 4 * t - m * (K + 1) - (bulk - m) * K - 4 * mP)
    (es111 : s111 = (((-2) * 9 * (9 - 1) * u - (6 * 9 ^ 2 - 10 * 9 + 5) * w - 4 * 9 * t - m * 9 * (9 + 1) / 2 - ((-4) * u - 12 * w - m) * 9 * (9 - 1) / 2 - 4 * 9 * mP - ((-2) * 6 * (6 - 1) * u - (6 * 6 ^ 2 - 10 * 6 + 5) * w - 4 * 6 * t - m * 6 * (6 + 1) / 2 - ((-4) * u - 12 * w - m) * 6 * (6 - 1) / 2 - 4 * 6 * mP)) / 3 - Omslab / 2) / 2) :
    s111 = 3 * w / 2 - t - m / 4 - mP := by
  subst es111 eOmslab ebulk
  ring

/-- With each pair energy split equally between its two atoms, the excesses of one P, one outermost Zn and one outermost O atom, plus a quarter of that of a bulk-like Zn atom, add up to the s111 obtained from the two wedges and the slab. -/
theorem zn_111_face_excess_eq_sum_over_atoms (K u w t m mP bulk Omslab s111 : ℝ) (hK : 0 < K) (hu : 0 < u) (hw : 0 < w) (ht : 0 < t)
    (ebulk : bulk = (-4) * u - 12 * w)
    (eOmslab : Omslab = (-4) * K * u - (12 * K - 2) * w - 4 * t - m * (K + 1) - (bulk - m) * K - 4 * mP)
    (es111 : s111 = (((-2) * 9 * (9 - 1) * u - (6 * 9 ^ 2 - 10 * 9 + 5) * w - 4 * 9 * t - m * 9 * (9 + 1) / 2 - ((-4) * u - 12 * w - m) * 9 * (9 - 1) / 2 - 4 * 9 * mP - ((-2) * 6 * (6 - 1) * u - (6 * 6 ^ 2 - 10 * 6 + 5) * w - 4 * 6 * t - m * 6 * (6 + 1) / 2 - ((-4) * u - 12 * w - m) * 6 * (6 - 1) / 2 - 4 * 6 * mP)) / 3 - Omslab / 2) / 2) :
    (-3) * u / 2 - t / 2 - 9 * w / 2 - m + ((-t) / 2 - mP) + ((-2) * u - 9 * w / 2 - (bulk - m)) + ((-2) * u - 6 * w - m) / 4 = s111 := by
  subst es111 eOmslab ebulk
  ring

/-- The excess of the passivated polar (111) slab per surface cell is u + 6w − t − t2 − mP − mP2, whatever the thickness K and the Zn chemical potential m. -/
theorem polar_111_slab_excess (K u w t t2 m mP mP2 bulk Ompolar : ℝ) (hK : 0 < K) (hu : 0 < u) (hw : 0 < w)
    (ht : 0 < t) (ht2 : 0 < t2) (ebulk : bulk = (-4) * u - 12 * w)
    (eOmpolar : Ompolar = (-(4 * K - 1)) * u - (12 * K - 6) * w - t - t2 - m * K - (bulk - m) * K - mP - mP2) :
    Ompolar = u + 6 * w - t - t2 - mP - mP2 := by
  subst eOmpolar ebulk
  ring

/-- The Zn-face excess obtained from the two wedges and the (001) slab, added to the given O-face excess 3w/2 − t2 − (bulk − m)/4 − mP2, equals the excess of the polar (111) slab. -/
theorem zn_and_o_face_excesses_sum_to_polar_slab (K u w t t2 m mP mP2 bulk Ompolar Omslab s111 s111B : ℝ) (hK : 0 < K) (hu : 0 < u)
    (hw : 0 < w) (ht : 0 < t) (ht2 : 0 < t2) (ebulk : bulk = (-4) * u - 12 * w)
    (eOmpolar : Ompolar = (-(4 * K - 1)) * u - (12 * K - 6) * w - t - t2 - m * K - (bulk - m) * K - mP - mP2)
    (eOmslab : Omslab = (-4) * K * u - (12 * K - 2) * w - 4 * t - m * (K + 1) - (bulk - m) * K - 4 * mP)
    (es111 : s111 = (((-2) * 9 * (9 - 1) * u - (6 * 9 ^ 2 - 10 * 9 + 5) * w - 4 * 9 * t - m * 9 * (9 + 1) / 2 - ((-4) * u - 12 * w - m) * 9 * (9 - 1) / 2 - 4 * 9 * mP - ((-2) * 6 * (6 - 1) * u - (6 * 6 ^ 2 - 10 * 6 + 5) * w - 4 * 6 * t - m * 6 * (6 + 1) / 2 - ((-4) * u - 12 * w - m) * 6 * (6 - 1) / 2 - 4 * 6 * mP)) / 3 - Omslab / 2) / 2)
    (es111B : s111B = 3 * w / 2 - t2 - (bulk - m) / 4 - mP2) :
    s111 + s111B = Ompolar := by
  subst es111B es111 eOmslab eOmpolar ebulk
  ring

end SurfaceEnergiesOfPolarZnoFaces
